import Mathlib

/-!
# Counting integrals and Fock-matrix terms in the PRDDO approximation

PRDDO (partial retention of diatomic differential overlap) approximates closed-shell Hartree–Fock theory in a basis of Ns real orthonormal Löwdin functions. A repulsion integral (μν|λσ) couples two charge clouds, each an unordered pair of functions. It is kept if μ = ν, λ = σ or {μ,ν} = {λ,σ}, and dropped otherwise.

Up to index symmetry there are nfullS = Ns(Ns+1)(Ns²+Ns+2)/8 integrals, of which nkeptS = Ns²(Ns+1)/2 are kept and ndropS = (Ns+1)Ns(Ns−1)(Ns−2)/8 are dropped. With P the density matrix, WS = 2Ns³+Ns²−2Ns is the number of surviving terms in the whole Coulomb matrix, J_μν = Σ_λσ P_λσ(μν|λσ), and likewise in the whole exchange matrix, K_μν = Σ_λσ P_λσ(μλ|νσ).

These closed forms enter as hypotheses, and Ns is treated as a positive real number. The numbers of clouds and of terms per matrix element are taken as given.
-/

open Real

namespace CountingIntegralsAndFockMatrixTerms

/-- For M = Ns(Ns+1)/2 charge clouds, the number M(M+1)/2 of unordered pairs, with repetition allowed, equals the full integral count nfullS. -/
theorem cloud_pair_count_eq_full_integral_count (Ns nfullS : ℝ) (hNs : 0 < Ns) (enfullS : nfullS = Ns * (Ns + 1) * (Ns ^ 2 + Ns + 2) / 8) :
    Ns * (Ns + 1) / 2 * (Ns * (Ns + 1) / 2 + 1) / 2 = nfullS := by
  subst enfullS
  ring

/-- For L = Ns(Ns−1)/2 off-diagonal clouds, the number L(L−1)/2 of unordered pairs of different clouds equals the dropped integral count ndropS. -/
theorem distinct_off_diagonal_cloud_pair_count_eq_dropped_count (Ns ndropS : ℝ) (hNs : 0 < Ns)
    (endropS : ndropS = (Ns + 1) * Ns * (Ns - 1) * (Ns - 2) / 8) :
    Ns * (Ns - 1) / 2 * (Ns * (Ns - 1) / 2 - 1) / 2 = ndropS := by
  subst endropS
  ring

/-- The counts of kept and dropped integrals add up to the full integral count. -/
theorem kept_plus_dropped_eq_full_integral_count (Ns ndropS nfullS nkeptS : ℝ) (hNs : 0 < Ns)
    (endropS : ndropS = (Ns + 1) * Ns * (Ns - 1) * (Ns - 2) / 8)
    (enfullS : nfullS = Ns * (Ns + 1) * (Ns ^ 2 + Ns + 2) / 8)
    (enkeptS : nkeptS = Ns ^ 2 * (Ns + 1) / 2) :
    nkeptS + ndropS = nfullS := by
  subst enkeptS enfullS endropS
  ring

/-- The ratio of the kept integral count to the full integral count is 4Ns/(Ns²+Ns+2). -/
theorem fraction_of_integrals_kept (Ns nfullS nkeptS : ℝ) (hNs : 0 < Ns)
    (enfullS : nfullS = Ns * (Ns + 1) * (Ns ^ 2 + Ns + 2) / 8)
    (enkeptS : nkeptS = Ns ^ 2 * (Ns + 1) / 2) :
    nkeptS / nfullS = 4 * Ns / (Ns ^ 2 + Ns + 2) := by
  subst enkeptS enfullS
  field_simp
  ring

/-- The Ns diagonal elements of the truncated Coulomb matrix, with Ns² terms each, and its Ns(Ns−1) off-diagonal elements, with Ns+2 terms each, give WS terms in total. -/
theorem coulomb_matrix_term_count (Ns WS : ℝ) (hNs : 0 < Ns) (eWS : WS = 2 * Ns ^ 3 + Ns ^ 2 - 2 * Ns) :
    Ns ^ 3 + Ns * (Ns - 1) * (Ns + 2) = WS := by
  subst eWS
  ring

/-- The Ns(Ns−1) off-diagonal elements of the truncated exchange matrix, with 2Ns terms each, and its Ns diagonal elements, with 3Ns−2 terms each, give the same total WS. -/
theorem exchange_matrix_term_count (Ns WS : ℝ) (hNs : 0 < Ns) (eWS : WS = 2 * Ns ^ 3 + Ns ^ 2 - 2 * Ns) :
    2 * Ns ^ 2 * (Ns - 1) + Ns * (3 * Ns - 2) = WS := by
  subst eWS
  ring

end CountingIntegralsAndFockMatrixTerms
